import Mathlib

/-!
# Bond-orbital model of the σ bands of AlB₂: doublet splitting and density of states

In a model of the σ bands of AlB₂, each B–B bond carries one bonding orbital. The orbitals are orthonormal. Two that share an atom are coupled by −ts, and each is also coupled to those directly above and below it. A bond-stretching displacement of the boron atoms changes the orbital energy of bond 1 by 2v and those of bonds 2 and 3 by −v, with the couplings fixed. The upper doublet at Γ then splits by ds, the energy of the state even under exchange of bonds 2 and 3 minus that of the odd state. This gives v = ds(ds + 6ts)/(3(ds + 4ts)). Near the line Γ–A, the upper dispersive band has the in-plane hole mass 2hs²/(ts·al²), where al is the in-plane lattice constant and hs the reduced Planck constant.
-/

open Real

namespace BondOrbitalModelOfTheBands

/-- The derivative of v, half the change of bond 1's orbital energy, with respect to the doublet splitting ds at fixed ts is (1 + 8ts²/(ds + 4ts)²)/3, for positive ts and ds. -/
theorem deriv_half_bond_one_shift_wrt_splitting (ts ds : ℝ) (hts : 0 < ts) (hds : 0 < ds) :
    deriv (fun ds ↦ ds * (ds + 6 * ts) / (3 * (ds + 4 * ts))) ds = (1 + 8 * ts ^ 2 / (ds + 4 * ts) ^ 2) / 3 := by
  have hder : HasDerivAt (fun ds ↦ ds * (ds + 6 * ts) / (3 * (ds + 4 * ts))) _ ds :=
    ((hasDerivAt_id' _).fun_mul ((hasDerivAt_id' _).add_const (6 * ts))).fun_div (((hasDerivAt_id' _).add_const (4 * ts)).const_mul 3) (by positivity)
  rw [hder.deriv]
  field_simp
  ring

/-- The derivative of v, half the change of bond 1's orbital energy, with respect to ts at fixed doublet splitting ds is 2ds²/(3(ds + 4ts)²), for positive ts and ds. -/
theorem deriv_half_bond_one_shift_wrt_coupling (ts ds : ℝ) (hts : 0 < ts) (hds : 0 < ds) :
    deriv (fun ts ↦ ds * (ds + 6 * ts) / (3 * (ds + 4 * ts))) ts = 2 * ds ^ 2 / (3 * (ds + 4 * ts) ^ 2) := by
  have hder : HasDerivAt (fun ts ↦ ds * (ds + 6 * ts) / (3 * (ds + 4 * ts))) _ ts :=
    ((((hasDerivAt_id' _).const_mul 6).const_add ds).const_mul ds).fun_div ((((hasDerivAt_id' _).const_mul 4).const_add ds).const_mul 3) (by positivity)
  rw [hder.deriv]
  field_simp
  ring

/-- For the hole mass m = 2hs²/(ts·al²), the density-of-states step per area, m/(π·hs²), times the cell area √3·al²/2 equals √3/(π·ts). -/
theorem density_of_states_step_per_cell (ts al hs : ℝ) (hts : 0 < ts) (hal : 0 < al) (hhs : 0 < hs) :
    2 * hs ^ 2 / (ts * al ^ 2) / (π * hs ^ 2) * √3 * al ^ 2 / 2 = √3 / (π * ts) := by
  field_simp

end BondOrbitalModelOfTheBands
